import Mathlib

/-!
# Kisliuk uptake of a platinum precursor on oxygen-covered platinum

An oxygen-covered platinum surface receives a constant flux Φ of precursor molecules. A molecule trapped in a weakly bound mobile state hops between sites until it reacts or desorbs. It can react only at open sites, and each reaction closes one site for good. Visited sites are open at random, and trapping is equally likely over open and closed sites.

q is the coverage, the closed fraction of the reaction sites, starting from zero. k is the desorption probability per visit to a closed site, divided by the sum of the reaction and desorption probabilities per visit to an open site. The sticking probability is s₀(1 − q)/(1 + (k − 1)q), with s₀ its initial value. The reduced dose s₀Φt/Nₛ, with t the pulse time and Nₛ the density of reaction sites, is then −k log(1 − q) − (k − 1)q, where log is the natural logarithm.
-/

open Real

namespace KisliukUptakeOfAPlatinumPrecursor

/-- The derivative of the reduced dose with respect to the coverage q is (1 + (k − 1)q)/(1 − q), the initial sticking probability divided by the sticking probability at q. -/
theorem deriv_reduced_dose_wrt_coverage (q k : ℝ) (hq : 0 < q) (hk : 0 < k) (hne : 1 - q ≠ 0) :
    deriv (fun q ↦ (-k) * log (1 - q) - (k - 1) * q) q = (1 + (k - 1) * q) / (1 - q) := by
  have hder : HasDerivAt (fun q ↦ (-k) * log (1 - q) - (k - 1) * q) _ q :=
    ((((hasDerivAt_id' _).const_sub 1).log hne).const_mul (-k)).fun_sub ((hasDerivAt_id' _).const_mul (k - 1))
  rw [hder.deriv]
  field_simp
  ring

/-- For k = 1, the reduced dose at coverage q becomes that of Langmuir uptake, −log(1 − q). -/
theorem reduced_dose_at_k_one_eq_langmuir (q : ℝ) (hq : 0 < q) :
    (-1) * log (1 - q) - (1 - 1) * q = -log (1 - q) := by
  ring

/-- At the same coverage q, the reduced dose for Langmuir uptake minus the one for parameter k equals (1 − k)(−log(1 − q) − q). -/
theorem langmuir_dose_sub_reduced_dose (q k : ℝ) (hq : 0 < q) (hk : 0 < k) :
    (-log (1 - q)) - ((-k) * log (1 - q) - (k - 1) * q) = (1 - k) * ((-log (1 - q)) - q) := by
  ring

end KisliukUptakeOfAPlatinumPrecursor
